import Mathlib

/-!
# Gate coupling in a fully depleted film between two gates

A semiconductor film of thickness t and permittivity eps lies between two gates, behind dielectrics of capacitance C1 and C2 per area. The potential psi depends only on x, the distance from dielectric 1. The film has the uniform acceptor charge density −rho, and mobile charge is neglected in psi. V1 and V2 are the gate voltages less constant offsets; sh is a voltage added to both. R1 and R2 are the inverse capacitances (for unit area) from gate 1 and gate 2 to the plane x, and Rs is that from gate to gate. The acceptors lower psi by psid, and D1 is eps times the slope of psid at x = 0. Cit is the capacitance per area of traps at dielectric 1. The Green's function is the potential at x due to a unit sheet charge at xp, with both gates at zero.
-/

open Real

namespace GateCouplingInAFullyDepleted

/-- The inverse capacitances from the two gates to the plane x add up to the inverse capacitance from gate to gate. -/
theorem inverse_capacitances_to_plane_add_to_total (x t eps C1 C2 R1 R2 Rs : ℝ) (hx : 0 < x) (ht : 0 < t) (heps : 0 < eps) (hC1 : 0 < C1)
    (hC2 : 0 < C2) (eR1 : R1 = 1 / C1 + x / eps) (eR2 : R2 = 1 / C2 + (t - x) / eps)
    (eRs : Rs = 1 / C1 + t / eps + 1 / C2) :
    R1 + R2 = Rs := by
  subst eRs eR2 eR1
  ring

/-- Adding the same voltage sh to both gates raises the given depletion potential at x by exactly sh. -/
theorem common_gate_shift_raises_potential_equally (x t eps C1 C2 V1 V2 rho sh R1 R2 Rs D1 psid psi : ℝ) (hx : 0 < x) (ht : 0 < t)
    (heps : 0 < eps) (hC1 : 0 < C1) (hC2 : 0 < C2) (hV1 : 0 < V1) (hV2 : 0 < V2)
    (hrho : 0 < rho) (hsh : 0 < sh) (eR1 : R1 = 1 / C1 + x / eps)
    (eR2 : R2 = 1 / C2 + (t - x) / eps) (eRs : Rs = 1 / C1 + t / eps + 1 / C2)
    (eD1 : D1 = rho * t * (1 / C2 + t / (2 * eps)) / Rs)
    (epsid : psid = D1 * R1 - rho * x ^ 2 / (2 * eps))
    (epsi : psi = V1 * R2 / Rs + V2 * R1 / Rs - psid) :
    (V1 + sh) * (1 / C2 + (t - x) / eps) / (1 / C1 + t / eps + 1 / C2) + (V2 + sh) * (1 / C1 + x / eps) / (1 / C1 + t / eps + 1 / C2) - (rho * t * (1 / C2 + t / (2 * eps)) / (1 / C1 + t / eps + 1 / C2) * (1 / C1 + x / eps) - rho * x ^ 2 / (2 * eps)) - psi = sh := by
  subst epsi epsid eD1 eRs eR2 eR1
  field_simp
  ring

/-- With traps at dielectric 1, the potential follows a common gate shift only up to a fractional deficit. The given formula for this deficit satisfies the boundary condition at dielectric 2: −eps times its slope equals C2 times its value. -/
theorem trap_deficit_satisfies_boundary_condition_at_gate_two (t eps C1 C2 Cit : ℝ) (ht : 0 < t) (heps : 0 < eps) (hC1 : 0 < C1) (hC2 : 0 < C2)
    (hCit : 0 < Cit)
    (hne : C1 * (1 / C1 + t / eps + 1 / C2) + Cit * (1 / C2 + (t - 0) / eps) ≠ 0) :
    (-eps) * deriv (fun x ↦ Cit * (1 / C2 + (t - x) / eps) / (C1 * (1 / C1 + t / eps + 1 / C2) + Cit * (1 / C2 + (t - 0) / eps))) t = C2 * (Cit * (1 / C2 + (t - t) / eps) / (C1 * (1 / C1 + t / eps + 1 / C2) + Cit * (1 / C2 + (t - 0) / eps))) := by
  have hder : HasDerivAt (fun x ↦ Cit * (1 / C2 + (t - x) / eps) / (C1 * (1 / C1 + t / eps + 1 / C2) + Cit * (1 / C2 + (t - 0) / eps))) _ t :=
    (((((hasDerivAt_id' _).const_sub t).div_const eps).const_add (1 / C2)).const_mul Cit).div_const (C1 * (1 / C1 + t / eps + 1 / C2) + Cit * (1 / C2 + (t - 0) / eps))
  rw [hder.deriv]
  field_simp
  ring

/-- At x = 0, eps times the slope of the Green's function equals C1 times its value, for the branch between dielectric 1 and the source plane. -/
theorem green_function_boundary_condition_at_gate_one (xp t eps C1 C2 : ℝ) (hxp : 0 < xp) (ht : 0 < t) (heps : 0 < eps) (hC1 : 0 < C1)
    (hC2 : 0 < C2) :
    eps * deriv (fun x ↦ (1 / C1 + x / eps) * (1 / C2 + (t - xp) / eps) / (1 / C1 + t / eps + 1 / C2)) 0 = C1 * ((1 / C1 + 0 / eps) * (1 / C2 + (t - xp) / eps) / (1 / C1 + t / eps + 1 / C2)) := by
  have hder : HasDerivAt (fun x ↦ (1 / C1 + x / eps) * (1 / C2 + (t - xp) / eps) / (1 / C1 + t / eps + 1 / C2)) _ 0 :=
    ((((hasDerivAt_id' _).div_const eps).const_add (1 / C1)).mul_const (1 / C2 + (t - xp) / eps)).div_const (1 / C1 + t / eps + 1 / C2)
  rw [hder.deriv]
  field_simp
  ring

/-- At x = t, −eps times the slope of the Green's function equals C2 times its value, for the branch between the source plane and dielectric 2. -/
theorem green_function_boundary_condition_at_gate_two (xp t eps C1 C2 : ℝ) (hxp : 0 < xp) (ht : 0 < t) (heps : 0 < eps) (hC1 : 0 < C1)
    (hC2 : 0 < C2) :
    (-eps) * deriv (fun x ↦ (1 / C1 + xp / eps) * (1 / C2 + (t - x) / eps) / (1 / C1 + t / eps + 1 / C2)) t = C2 * ((1 / C1 + xp / eps) * (1 / C2 + (t - t) / eps) / (1 / C1 + t / eps + 1 / C2)) := by
  have hder : HasDerivAt (fun x ↦ (1 / C1 + xp / eps) * (1 / C2 + (t - x) / eps) / (1 / C1 + t / eps + 1 / C2)) _ t :=
    (((((hasDerivAt_id' _).const_sub t).div_const eps).const_add (1 / C2)).const_mul (1 / C1 + xp / eps)).div_const (1 / C1 + t / eps + 1 / C2)
  rw [hder.deriv]
  field_simp
  ring

/-- The slope of the Green's function branch on the gate 1 side of the source plane exceeds that of the branch on the gate 2 side by 1/eps. -/
theorem green_function_branch_slopes_differ_by_unit_source (x xp t eps C1 C2 : ℝ) (hx : 0 < x) (hxp : 0 < xp) (ht : 0 < t) (heps : 0 < eps)
    (hC1 : 0 < C1) (hC2 : 0 < C2) :
    eps * (deriv (fun x ↦ (1 / C1 + x / eps) * (1 / C2 + (t - xp) / eps) / (1 / C1 + t / eps + 1 / C2)) x - deriv (fun x ↦ (1 / C1 + xp / eps) * (1 / C2 + (t - x) / eps) / (1 / C1 + t / eps + 1 / C2)) x) = 1 := by
  have hder1 : HasDerivAt (fun x ↦ (1 / C1 + x / eps) * (1 / C2 + (t - xp) / eps) / (1 / C1 + t / eps + 1 / C2)) _ x :=
    ((((hasDerivAt_id' _).div_const eps).const_add (1 / C1)).mul_const (1 / C2 + (t - xp) / eps)).div_const (1 / C1 + t / eps + 1 / C2)
  have hder2 : HasDerivAt (fun x ↦ (1 / C1 + xp / eps) * (1 / C2 + (t - x) / eps) / (1 / C1 + t / eps + 1 / C2)) _ x :=
    (((((hasDerivAt_id' _).const_sub t).div_const eps).const_add (1 / C2)).const_mul (1 / C1 + xp / eps)).div_const (1 / C1 + t / eps + 1 / C2)
  rw [hder1.deriv, hder2.deriv]
  field_simp
  ring

end GateCouplingInAFullyDepleted
